import Mathlib

/-!
# Electron and hole sheet densities in a GaN/AlGaN/GaN polarisation superjunction

An undoped GaN/AlGaN/GaN stack carries fixed polarisation charges +sg and −sg per unit area on its two interfaces. The AlGaN barrier has thickness dq and absolute permittivity ep. Gq is the GaN band gap energy, qq the elementary charge, and Vq the reverse bias between the electron and hole sheets at the interfaces. These six quantities are taken positive.

The field vanishes deep in the GaN, so both sheets have the same number density per unit area, nq. Temperature, confinement energies and Fermi energies are set to zero. Occupied sheets then have the equilibrium density nq = (sg − ep·(Gq/qq + Vq)/dq)/qq, which reaches zero at the depletion voltage V_dep = sg·dq/ep − Gq/qq.

Per unit area, the barrier's field energy is dq·(sg − qq·nq)²/(2·ep). The total energy of stack and contacts adds nq·(Gq + qq·Vq), the cost of the electron–hole pairs. The theorems take these expressions as given.
-/

open Real

namespace ElectronAndHoleSheetDensitiesIn

/-- The expression for the equilibrium carrier charge per unit area, qq·nq, equals (ep/dq)·(V_dep − Vq). -/
theorem sheet_charge_eq_capacitance_mul_voltage_below_depletion (sg ep dq Gq qq Vq : ℝ) (hsg : 0 < sg) (hep : 0 < ep) (hdq : 0 < dq) (hGq : 0 < Gq)
    (hqq : 0 < qq) (hVq : 0 < Vq) :
    sg - ep * (Gq / qq + Vq) / dq = ep / dq * (sg * dq / ep - Gq / qq - Vq) := by
  field_simp
  ring

/-- The capacitance per unit area of the occupied sheets, −qq times the derivative of the equilibrium density expression with respect to the bias Vq, equals the parallel-plate value ep/dq. -/
theorem sheet_capacitance_eq_parallel_plate (sg ep dq Gq qq Vq : ℝ) (hsg : 0 < sg) (hep : 0 < ep) (hdq : 0 < dq) (hGq : 0 < Gq)
    (hqq : 0 < qq) (hVq : 0 < Vq) :
    (-qq) * deriv (fun Vq ↦ (sg - ep * (Gq / qq + Vq) / dq) / qq) Vq = ep / dq := by
  have hder : HasDerivAt (fun Vq ↦ (sg - ep * (Gq / qq + Vq) / dq) / qq) _ Vq :=
    (((((hasDerivAt_id' _).const_add (Gq / qq)).const_mul ep).div_const dq).const_sub sg).div_const qq
  rw [hder.deriv]
  field_simp

/-- At the value of nq given by the equilibrium density expression, minus the derivative of the field energy with respect to nq equals Gq + qq·Vq, the cost of one electron–hole pair. -/
theorem field_energy_release_eq_pair_cost_at_equilibrium (sg ep dq Gq qq Vq : ℝ) (hsg : 0 < sg) (hep : 0 < ep) (hdq : 0 < dq) (hGq : 0 < Gq)
    (hqq : 0 < qq) (hVq : 0 < Vq) :
    -deriv (fun nq ↦ dq * (sg - qq * nq) ^ 2 / (2 * ep)) ((sg - ep * (Gq / qq + Vq) / dq) / qq) = Gq + qq * Vq := by
  have hder : HasDerivAt (fun nq ↦ dq * (sg - qq * nq) ^ 2 / (2 * ep)) _ ((sg - ep * (Gq / qq + Vq) / dq) / qq) :=
    (((((hasDerivAt_id' _).const_mul qq).const_sub sg).fun_pow 2).const_mul dq).div_const (2 * ep)
  rw [hder.deriv]
  grind

/-- At nq = 0, the derivative of the total energy per unit area with respect to nq equals qq·(Vq − V_dep). -/
theorem total_energy_slope_at_zero_density (sg ep dq Gq qq Vq : ℝ) (hsg : 0 < sg) (hep : 0 < ep) (hdq : 0 < dq) (hGq : 0 < Gq)
    (hqq : 0 < qq) (hVq : 0 < Vq) :
    deriv (fun nq ↦ dq * (sg - qq * nq) ^ 2 / (2 * ep) + nq * (Gq + qq * Vq)) 0 = qq * (Vq - (sg * dq / ep - Gq / qq)) := by
  have hder : HasDerivAt (fun nq ↦ dq * (sg - qq * nq) ^ 2 / (2 * ep) + nq * (Gq + qq * Vq)) _ 0 :=
    ((((((hasDerivAt_id' _).const_mul qq).const_sub sg).fun_pow 2).const_mul dq).div_const (2 * ep)).fun_add ((hasDerivAt_id' _).mul_const (Gq + qq * Vq))
  rw [hder.deriv]
  field_simp
  ring

end ElectronAndHoleSheetDensitiesIn
